import Mathlib

/-!
# Riccati identities and the nuclear potential in the Wichmann–Kroll charge density

The Wichmann–Kroll vacuum charge density is built from radial Dirac solutions with components P, Q, angular number κ and energy iu (ħ=c=m=1). The nucleus is a homogeneous sphere of radius R and charge number Z. Inside it, the electron's potential energy is V = −Zα(3−x²)/(2R), where x = r/R.

The ratios a = (P−iQ)/(P+iQ) for the solution regular at the origin and b = (P+iQ)/(P−iQ) for the decaying solution obey Riccati equations, taken as premises: a′ = −2wa−μ̄+μa² and b′ = 2wb−μ+μ̄b². Here w = u+iV, μ = κ/r−i, the bar denotes complex conjugation and the prime d/dr.

In the theorems, ar, br, ws, mua, muc stand for a, b, w, μ, μ̄, and dar, dbr, au, dau for a′, b′, ∂a/∂u, (∂a/∂u)′. These quantities are physically complex, but the theorems use real variables, with ar, br, au, ws, mua, muc positive and independent.
-/

open Real

namespace RiccatiIdentitiesAndTheNuclearPotential

/-- For x = r/R > 0, the polynomial 2 − 3x + x³, which inside the nucleus equals 2(1 − r|V|/(Zα)), factorizes as (1 − x)²(2 + x). -/
theorem sphere_potential_polynomial_factorization (x : ℝ) (hx : 0 < x) :
    2 - 3 * x + x ^ 3 = (1 - x) ^ 2 * (2 + x) := by
  ring

/-- Differentiating the right side of the Riccati equation for a with respect to u by the chain rule, through a and w with ∂w/∂u = 1, gives (∂a/∂u)′ = −2a + 2(μa − w) ∂a/∂u. This is stated for positive real values of a, ∂a/∂u, w, μ and μ̄. -/
theorem energy_derivative_of_riccati_equation (ar au ws mua muc dau : ℝ) (har : 0 < ar) (hau : 0 < au) (hws : 0 < ws) (hmua : 0 < mua)
    (hmuc : 0 < muc)
    (edau : dau = deriv (fun ar ↦ (-2) * ws * ar - muc + mua * ar ^ 2) ar * au + deriv (fun ws ↦ (-2) * ws * ar - muc + mua * ar ^ 2) ws) :
    dau = (-2) * ar + 2 * (mua * ar - ws) * au := by
  subst edau
  have hder1 : HasDerivAt (fun ar ↦ (-2) * ws * ar - muc + mua * ar ^ 2) _ ar :=
    (((hasDerivAt_id' _).const_mul ((-2) * ws)).sub_const muc).fun_add (((hasDerivAt_id' _).fun_pow 2).const_mul mua)
  have hder2 : HasDerivAt (fun ws ↦ (-2) * ws * ar - muc + mua * ar ^ 2) _ ws :=
    ((((hasDerivAt_id' _).const_mul (-2)).mul_const ar).sub_const muc).add_const (mua * ar ^ 2)
  rw [hder1.deriv, hder2.deriv]
  ring

/-- If a′ and b′ are given by the Riccati equations and 1 − ab ≠ 0, the chain-rule expression for the radial derivative of b/(1 − ab) equals (2wb − μ(1 + ab))/(1 − ab). This is stated for positive real values of a, b, w, μ and μ̄. -/
theorem radial_derivative_of_b_over_one_sub_ab (ar br ws mua muc dar dbr : ℝ) (har : 0 < ar) (hbr : 0 < br) (hws : 0 < ws)
    (hmua : 0 < mua) (hmuc : 0 < muc) (hne : 1 - ar * br ≠ 0)
    (edar : dar = (-2) * ws * ar - muc + mua * ar ^ 2)
    (edbr : dbr = 2 * ws * br - mua + muc * br ^ 2) :
    deriv (fun ar ↦ br / (1 - ar * br)) ar * dar + deriv (fun br ↦ br / (1 - ar * br)) br * dbr = (2 * ws * br - mua * (1 + ar * br)) / (1 - ar * br) := by
  subst edbr edar
  have hder1 : HasDerivAt (fun ar ↦ br / (1 - ar * br)) _ ar :=
    (hasDerivAt_const _ br).fun_div (((hasDerivAt_id' _).mul_const br).const_sub 1) hne
  have hder2 : HasDerivAt (fun br ↦ br / (1 - ar * br)) _ br :=
    (hasDerivAt_id' _).fun_div (((hasDerivAt_id' _).const_mul ar).const_sub 1) hne
  rw [hder1.deriv, hder2.deriv]
  field_simp
  ring

end RiccatiIdentitiesAndTheNuclearPotential
